import Mathlib

/-!
# Heat conduction in a transversely isotropic plate and the anisotropy of a superlattice

A plate of thickness ts conducts heat steadily by Fourier's law, with conductivities krs in its plane and kzs along its normal; zs is the depth below the heated face. At the back face, the flux density is hs times the temperature rise. A heating flux proportional to cos(lam·x), with x in the plane, produces a rise proportional to f(zs)·cos(lam·x), where

f(zs) = cosh(mus·(ts − zs)) + (hs/(kzs·mus))·sinh(mus·(ts − zs))

and mus = lam·√(krs/kzs). With k = √(krs·kzs), uu = k·lam/hs and tau = tanh(mus·ts), the face temperature amplitude per unit flux amplitude, Z, obeys k·lam·Z = (uu + tau)/(uu·tau + 1).

In a superlattice, alternating isotropic sublayers have conductivities ka, kb and thicknesses da, db. Each interface has resistance rs for unit area and carries no heat along itself. All parameters are positive.
-/

open Real

namespace HeatConductionInATransverselyIsotropic

/-- At a depth zs > 0, the normal heat flux density −kzs·df/dzs of the temperature profile f equals kzs·mus·sinh(mus·(ts − zs)) + hs·cosh(mus·(ts − zs)). -/
theorem normal_flux_of_depth_profile (zs krs kzs ts hs lam mus : ℝ) (hzs : 0 < zs) (hkrs : 0 < krs) (hkzs : 0 < kzs)
    (hts : 0 < ts) (hhs : 0 < hs) (hlam : 0 < lam) (emus : mus = lam * √(krs / kzs)) :
    (-kzs) * deriv (fun zs ↦ cosh (lam * √(krs / kzs) * (ts - zs)) + hs / (kzs * (lam * √(krs / kzs))) * sinh (lam * √(krs / kzs) * (ts - zs))) zs = kzs * mus * sinh (mus * (ts - zs)) + hs * cosh (mus * (ts - zs)) := by
  subst emus
  have hder : HasDerivAt (fun zs ↦ cosh (lam * √(krs / kzs) * (ts - zs)) + hs / (kzs * (lam * √(krs / kzs))) * sinh (lam * √(krs / kzs) * (ts - zs))) _ zs :=
    (((hasDerivAt_id' _).const_sub ts).const_mul (lam * √(krs / kzs))).cosh.fun_add ((((hasDerivAt_id' _).const_sub ts).const_mul (lam * √(krs / kzs))).sinh.const_mul (hs / (kzs * (lam * √(krs / kzs)))))
  rw [hder.deriv]
  field_simp
  ring

/-- At the back face zs = ts, the normal heat flux density −kzs·df/dzs of the temperature profile f equals hs·f(ts). -/
theorem depth_profile_satisfies_back_face_condition (krs kzs ts hs lam : ℝ) (hkrs : 0 < krs) (hkzs : 0 < kzs) (hts : 0 < ts) (hhs : 0 < hs)
    (hlam : 0 < lam) :
    (-kzs) * deriv (fun zs ↦ cosh (lam * √(krs / kzs) * (ts - zs)) + hs / (kzs * (lam * √(krs / kzs))) * sinh (lam * √(krs / kzs) * (ts - zs))) ts = hs * (cosh (lam * √(krs / kzs) * (ts - ts)) + hs / (kzs * (lam * √(krs / kzs))) * sinh (lam * √(krs / kzs) * (ts - ts))) := by
  have hder : HasDerivAt (fun zs ↦ cosh (lam * √(krs / kzs) * (ts - zs)) + hs / (kzs * (lam * √(krs / kzs))) * sinh (lam * √(krs / kzs) * (ts - zs))) _ ts :=
    (((hasDerivAt_id' _).const_sub ts).const_mul (lam * √(krs / kzs))).cosh.fun_add ((((hasDerivAt_id' _).const_sub ts).const_mul (lam * √(krs / kzs))).sinh.const_mul (hs / (kzs * (lam * √(krs / kzs)))))
  rw [hder.deriv]
  simp only [Real.sinh_eq, Real.cosh_eq, Real.tanh_eq_sinh_div_cosh]
  field_simp
  ring

/-- For positive uu and tau, 1/tau minus the scaled face response (uu + tau)/(uu·tau + 1) equals (1 − tau²)/(tau·(uu·tau + 1)). -/
theorem inverse_tau_minus_scaled_face_response (uu tau : ℝ) (huu : 0 < uu) (htau : 0 < tau) :
    1 / tau - (uu + tau) / (uu * tau + 1) = (1 - tau ^ 2) / (tau * (uu * tau + 1)) := by
  field_simp
  ring

/-- With the period d = da + db, the superlattice's in-plane conductivity (ka·da + kb·db)/d times its inverse normal conductivity (da/ka + db/kb + 2·rs)/d equals 1 plus a sublayer contrast term da·db·(ka − kb)²/(d²·ka·kb) plus an interface term 2·rs·(ka·da + kb·db)/d². -/
theorem superlattice_anisotropy_as_one_plus_contrast_and_interface_terms (ka kb da db rs : ℝ) (hka : 0 < ka) (hkb : 0 < kb) (hda : 0 < da) (hdb : 0 < db)
    (hrs : 0 < rs) :
    (ka * da + kb * db) / (da + db) * ((da / ka + db / kb + 2 * rs) / (da + db)) = 1 + da * db * (ka - kb) ^ 2 / ((da + db) ^ 2 * ka * kb) + 2 * rs * (ka * da + kb * db) / (da + db) ^ 2 := by
  field_simp
  ring

end HeatConductionInATransverselyIsotropic
